import Mathlib

/-!
# Electron distribution in a biased diffusive wire without inelastic scattering

A diffusive normal-metal wire connects two ideal contacts, both at temperature T, and is in a steady state with elastic scattering only. The electron charge is −e, and the contact at the far end is at voltage U > 0 relative to the one at the near end. The total electron energy E, kinetic plus electrostatic, is counted from the electrochemical potential of the near contact.

With k Boltzmann's constant, y = E/(kT) and a = eU/(kT). The position x is the distance from the near contact divided by the wire length, so the contacts are at x = 0 and x = 1. At energy E, f1 = 1/(exp y + 1) is the occupation in the contact at x = 0, and f2 = 1/(exp(y + a) + 1) that in the contact at x = 1. The occupation in the wire is taken as fds = (1 − x)·f1 + x·f2.
-/

open Real

namespace ElectronDistributionInABiasedDiffusive

/-- At x = 0, the linear occupation profile of the wire takes the value f1 of the contact there. -/
theorem wire_occupation_at_near_contact (a y f1 : ℝ) (ha : 0 < a) (ef1 : f1 = 1 / (exp y + 1)) :
    (1 - 0) * (1 / (exp y + 1)) + 0 * (1 / (exp (y + a) + 1)) = f1 := by
  subst ef1
  ring

/-- At x = 1, the linear occupation profile of the wire takes the value f2 of the contact there. -/
theorem wire_occupation_at_far_contact (a y f2 : ℝ) (ha : 0 < a) (ef2 : f2 = 1 / (exp (y + a) + 1)) :
    (1 - 1) * (1 / (exp y + 1)) + 1 * (1 / (exp (y + a) + 1)) = f2 := by
  subst ef2
  ring

/-- The product of the occupied and empty fractions in the wire, fds·(1 − fds), is the sum of the same products for the two contacts, weighted by 1 − x and x, and the term x·(1 − x)·(f1 − f2)². -/
theorem occupied_times_empty_decomposition (x a y f1 f2 fds : ℝ) (hx : 0 < x) (ha : 0 < a) (ef1 : f1 = 1 / (exp y + 1))
    (ef2 : f2 = 1 / (exp (y + a) + 1)) (efds : fds = (1 - x) * f1 + x * f2) :
    fds * (1 - fds) = (1 - x) * f1 * (1 - f1) + x * f2 * (1 - f2) + x * (1 - x) * (f1 - f2) ^ 2 := by
  subst efds ef2 ef1
  ring

end ElectronDistributionInABiasedDiffusive
